import Mathlib

/-!
# Capillary voltage and dent growth rate in a two-strip model of dissolving silicon

Silicon (resistivity rs) dissolves anodically in an electrolyte (resistivity rl) at mean current density jj. Both are ohmic; their interface has surface energy gg and resistance times area rr. A face advances into the silicon at bb times its current density, bb being the volume dissolved per unit charge.

The model has alternating strips of width ww, with flat faces at heights h1 = uu (the dent) and h2 = −uu from the mean front. The excess surface energy per period and unit length is taken as E = (gg/ww)(h1−h2)². A face's capillary voltage is bb/ww times the derivative of E with respect to its height.

Matching potentials, with kk = 2/ww, gives face current densities jj±δ, where

δ = ((rs−rl)·jj − gg·bb·kk²)·uu/(rr + (rs+rl)(1/kk+uu)).

This expression and d(uu)/dt = bb·δ are taken as given. sigS is the growth rate of a small dent.
-/

open Real

namespace CapillaryVoltageAndDentGrowthRate

/-- The capillary voltage on the dent's face, (bb/ww)·∂E/∂h1 at h1 = uu and h2 = −uu, equals gg·bb·(2/ww)²·uu. -/
theorem capillary_voltage_on_dent_face (gg bb uu ww : ℝ) (hgg : 0 < gg) (hbb : 0 < bb) (huu : 0 < uu) (hww : 0 < ww) :
    bb / ww * deriv (fun h1 ↦ gg / ww * (h1 - (-uu)) ^ 2) uu = gg * bb * (2 / ww) ^ 2 * uu := by
  have hder : HasDerivAt (fun h1 ↦ gg / ww * (h1 - (-uu)) ^ 2) _ uu :=
    (((hasDerivAt_id' _).sub_const (-uu)).fun_pow 2).const_mul (gg / ww)
  rw [hder.deriv]
  ring

/-- The capillary voltage on the face that lags behind the mean front, (bb/ww)·∂E/∂h2 at h1 = uu and h2 = −uu, equals −gg·bb·(2/ww)²·uu. -/
theorem capillary_voltage_on_lagging_face (gg bb uu ww : ℝ) (hgg : 0 < gg) (hbb : 0 < bb) (huu : 0 < uu) (hww : 0 < ww) :
    bb / ww * deriv (fun h2 ↦ gg / ww * (uu - h2) ^ 2) (-uu) = (-gg) * bb * (2 / ww) ^ 2 * uu := by
  have hder : HasDerivAt (fun h2 ↦ gg / ww * (uu - h2) ^ 2) _ (-uu) :=
    (((hasDerivAt_id' _).const_sub uu).fun_pow 2).const_mul (gg / ww)
  rw [hder.deriv]
  ring

/-- For positive parameters, the derivative of the dent's deepening speed bb·δ with respect to uu, at uu = 0, equals the growth rate sigS = bb·kk·((rs − rl)·jj − gg·bb·kk²)/(rs + rl + rr·kk). -/
theorem linear_growth_rate_of_small_dent (kk rs rl rr jj gg bb sigS : ℝ) (hkk : 0 < kk) (hrs : 0 < rs) (hrl : 0 < rl)
    (hrr : 0 < rr) (hjj : 0 < jj) (hgg : 0 < gg) (hbb : 0 < bb)
    (hne : rr + (rs + rl) * (1 / kk + 0) ≠ 0)
    (esigS : sigS = bb * kk * ((rs - rl) * jj - gg * bb * kk ^ 2) / (rs + rl + rr * kk)) :
    deriv (fun uu ↦ bb * (((rs - rl) * jj - gg * bb * kk ^ 2) * uu / (rr + (rs + rl) * (1 / kk + uu)))) 0 = sigS := by
  subst esigS
  have hder : HasDerivAt (fun uu ↦ bb * (((rs - rl) * jj - gg * bb * kk ^ 2) * uu / (rr + (rs + rl) * (1 / kk + uu)))) _ 0 :=
    (((hasDerivAt_id' _).const_mul ((rs - rl) * jj - gg * bb * kk ^ 2)).fun_div ((((hasDerivAt_id' _).const_add (1 / kk)).const_mul (rs + rl)).const_add rr) (by positivity)).const_mul bb
  rw [hder.deriv]
  field_simp
  ring

end CapillaryVoltageAndDentGrowthRate
